import Mathlib

/-!
# Identities for the Heisenberg bound of positive-energy Dirac packets

A lower bound on Δr·Δp is sought for a free positive-energy Dirac packet of mass m with zero mean momentum (ħ = c = 1). Position follows the Dirac density. At momentum magnitude p and energy E, t = m/E; the upper and lower spinor components have weights (1 + t)/2 and (1 − t)/2. In a channel with orbital quantum number l and total angular momentum j, the squared radial amplitude enters Δr² with coefficient W + Λ/p². Here W = (1 − t)/p² + m²/(4E⁴), and Λ combines orbital and spin-orbit terms.

The bound comes from completing the square (R′ − hR)² for the radial amplitude R. In units with m = 1, x is p, lam is a positive constant λ, mu is μ = (√5 − 1)/2, eta is η(x) = μ(1 − arsinh(x)/x), and hh is h(x) = η/x − λx. Primes and deriv mean d/dx.
-/

open Real

namespace IdentitiesForTheHeisenbergBoundOf

/-- For positive t and l, the centrifugal coefficients l(l + 1) and (l + 1)(l + 2), weighted by (1 + t)/2 and (1 − t)/2 and summed, exceed 1 − t by l(l + 2 − t). This is the coefficient Λ for j = l + 1/2. -/
theorem angular_coefficient_for_j_eq_l_plus_half (t l : ℝ) (ht : 0 < t) (hl : 0 < l) :
    (1 + t) / 2 * l * (l + 1) + (1 - t) / 2 * (l + 1) * (l + 2) - (1 - t) = l * (l + 2 - t) := by
  ring

/-- For positive t and l, the centrifugal coefficients l(l + 1) and (l − 1)l, weighted by (1 + t)/2 and (1 − t)/2 and summed, exceed 1 − t by (l + 1)(l − 1 + t). This is the coefficient Λ for j = l − 1/2. -/
theorem angular_coefficient_for_j_eq_l_minus_half (t l : ℝ) (ht : 0 < t) (hl : 0 < l) :
    (1 + t) / 2 * l * (l + 1) + (1 - t) / 2 * (l - 1) * l - (1 - t) = (l + 1) * (l - 1 + t) := by
  ring

/-- For positive x and λ, with η = μ(1 − arsinh(x)/x) and h = η/x − λx, the coefficient h′ + 2h/x + h² of R² in the completed square equals (xη′ + η + η²)/x² − λ(3 + 2η) + λ²x². -/
theorem completed_square_coefficient_expansion (x lam mu eta hh : ℝ) (hx : 0 < x) (hlam : 0 < lam) (emu : mu = (√5 - 1) / 2)
    (eeta : eta = mu * (1 - arsinh x / x)) (ehh : hh = eta / x - lam * x) :
    deriv (fun x ↦ (√5 - 1) / 2 * (1 - arsinh x / x) / x - lam * x) x + 2 * hh / x + hh ^ 2 = (x * deriv (fun x ↦ (√5 - 1) / 2 * (1 - arsinh x / x)) x + eta + eta ^ 2) / x ^ 2 - lam * (3 + 2 * eta) + lam ^ 2 * x ^ 2 := by
  subst ehh eeta emu
  have hder1 : HasDerivAt (fun x ↦ (√5 - 1) / 2 * (1 - arsinh x / x) / x - lam * x) _ x :=
    (((((hasDerivAt_id' _).arsinh.fun_div (hasDerivAt_id' _) (by positivity)).const_sub 1).const_mul ((√5 - 1) / 2)).fun_div (hasDerivAt_id' _) (by positivity)).fun_sub ((hasDerivAt_id' _).const_mul lam)
  have hder2 : HasDerivAt (fun x ↦ (√5 - 1) / 2 * (1 - arsinh x / x)) _ x :=
    (((hasDerivAt_id' _).arsinh.fun_div (hasDerivAt_id' _) (by positivity)).const_sub 1).const_mul ((√5 - 1) / 2)
  rw [hder1.deriv, hder2.deriv]
  field_simp
  ring

end IdentitiesForTheHeisenbergBoundOf
